import Mathlib

/-!
# Crossing points and barriers for direct intersystem crossing in the Marcus–Jortner model

Singlet–triplet crossing is treated by the golden rule with thermal populations. A dimensionless classical coordinate x, unchanged during a transition, has potential L·x² in the singlet and L·(x − 1)² in the triplet; L > 0 is its reorganization energy. A displaced quantum oscillator has energy quantum W = ħω; n is its level in the triplet, taken as a real number. The gap Dg is the singlet minimum minus the triplet minimum. A channel joins a singlet oscillator level to a triplet oscillator level and releases the energy En going from singlet to triplet. In sign_reversed_barrier_eq_reverse_barrier_add_correction, however, En denotes the singlet–triplet gap. When there are several classical harmonic coordinates, y is one of them, with force constant ka in both states and its minimum at 0 in the singlet and at dj in the triplet.
-/

open Real

namespace CrossingPointsAndBarriersForDirect

/-- For a channel that releases the energy En, the triplet energy minus the singlet energy at coordinate x is L − 2·L·x − En. -/
theorem channel_energy_difference_linear_in_coordinate (x En L : ℝ) (hL : 0 < L) :
    L * (x - 1) ^ 2 - L * x ^ 2 - En = L - 2 * L * x - En := by
  ring

/-- The channel's energy difference L − 2·L·x − En vanishes at the crossing point x = (L − En)/(2L). -/
theorem energy_difference_vanishes_at_crossing_point (En L : ℝ) (hL : 0 < L) :
    L - 2 * L * ((L - En) / (2 * L)) - En = 0 := by
  field_simp
  ring

/-- The crossing point lies (L − En)²/(4L) above the minimum of the channel's singlet parabola. -/
theorem crossing_height_above_singlet_minimum (En L : ℝ) (hL : 0 < L) :
    L * ((L - En) / (2 * L)) ^ 2 = (L - En) ^ 2 / (4 * L) := by
  field_simp
  ring

/-- The same crossing point lies (L + En)²/(4L) above the minimum of the channel's triplet parabola. -/
theorem crossing_height_above_triplet_minimum (En L : ℝ) (hL : 0 < L) :
    L * ((L - En) / (2 * L) - 1) ^ 2 = (L + En) ^ 2 / (4 * L) := by
  field_simp
  ring

/-- For the channel from the singlet's vibrational ground state to triplet level n, the forward barrier (L + n·W − Dg)²/(4L) plus the positive gap Dg equals the reverse barrier. The latter is the vibrational energy n·W plus the crossing height (L + Dg − n·W)²/(4L). -/
theorem forward_barrier_add_gap_eq_reverse_barrier (L W Dg n : ℝ) (hL : 0 < L) (hW : 0 < W) (hDg : 0 < Dg) :
    (L + n * W - Dg) ^ 2 / (4 * L) + Dg = n * W + (L + Dg - n * W) ^ 2 / (4 * L) := by
  field_simp
  ring

/-- Here En is the singlet–triplet gap. The forward barrier of channel n with the sign of the gap reversed, (L + n·W + En)²/(4L), equals the reverse barrier n·W + (L + En − n·W)²/(4L) plus the term n·W·En/L. -/
theorem sign_reversed_barrier_eq_reverse_barrier_add_correction (En L W n : ℝ) (hL : 0 < L) (hW : 0 < W) :
    (L + n * W + En) ^ 2 / (4 * L) = n * W + (L + En - n * W) ^ 2 / (4 * L) + n * W * En / L := by
  field_simp
  ring

/-- A classical harmonic coordinate y with force constant ka > 0 and displacement dj > 0 contributes its reorganization energy ka·dj²/2 minus the linear term ka·dj·y to the triplet energy minus the singlet energy. -/
theorem displaced_coordinate_energy_difference_linear (y ka dj : ℝ) (hka : 0 < ka) (hdj : 0 < dj) :
    ka * (y - dj) ^ 2 / 2 - ka * y ^ 2 / 2 = ka * dj ^ 2 / 2 - ka * dj * y := by
  ring

end CrossingPointsAndBarriersForDirect
